import Mathlib

/-!
# Elastic moduli and the thermal rise of a confined copper pad

A copper pad fills a trench in a dielectric that stress does not deform. Its base is bonded to the trench floor, its sidewalls are frictionless, and its top is free. The copper is isotropic and linearly elastic, and it expands more on heating than the dielectric does. To first order, the pad top rises relative to the dielectric surface by the pad depth times the difference of the two thermal strains times the confinement factor (1 + nu)/(1 − nu).

For the copper, Y is the Young modulus, nu the Poisson ratio, Ki the bulk modulus and Gi the shear modulus. M is the uniaxial-strain modulus: the change in vertical stress divided by the change in vertical strain when lateral strains and temperature are held fixed.
-/

open Real

namespace ElasticModuliAndTheThermalRise

/-- Three times the bulk modulus divided by the uniaxial-strain modulus equals the confinement factor (1 + nu)/(1 − nu). -/
theorem three_bulk_modulus_div_uniaxial_strain_modulus (Y nu Ki M : ℝ) (hY : 0 < Y) (hnu : 0 < nu) (hne : 3 * (1 - 2 * nu) ≠ 0)
    (hne1 : (1 + nu) * (1 - 2 * nu) ≠ 0) (hne2 : M ≠ 0) (hne3 : 1 - nu ≠ 0)
    (eKi : Ki = Y / (3 * (1 - 2 * nu))) (eM : M = Y * (1 - nu) / ((1 + nu) * (1 - 2 * nu))) :
    3 * Ki / M = (1 + nu) / (1 - nu) := by
  subst eM eKi
  grind

/-- Expressed through the bulk modulus Ki and the shear modulus Gi, the confinement factor (1 + nu)/(1 − nu) is 9 Ki/(3 Ki + 4 Gi). -/
theorem confinement_factor_from_bulk_and_shear_moduli (Y nu Gi Ki : ℝ) (hY : 0 < Y) (hnu : 0 < nu) (hne : 3 * (1 - 2 * nu) ≠ 0)
    (hne1 : 3 * Ki + 4 * Gi ≠ 0) (hne2 : 1 - nu ≠ 0) (eGi : Gi = Y / (2 * (1 + nu)))
    (eKi : Ki = Y / (3 * (1 - 2 * nu))) :
    9 * Ki / (3 * Ki + 4 * Gi) = (1 + nu) / (1 - nu) := by
  subst eKi eGi
  grind

/-- The derivative of the confinement factor (1 + nu)/(1 − nu) with respect to the Poisson ratio nu is 2/(1 − nu)². -/
theorem deriv_confinement_factor_wrt_poisson_ratio (nu : ℝ) (hnu : 0 < nu) (hne : 1 - nu ≠ 0) (hne1 : (1 - nu) ^ 2 ≠ 0) :
    deriv (fun nu ↦ (1 + nu) / (1 - nu)) nu = 2 / (1 - nu) ^ 2 := by
  have hder : HasDerivAt (fun nu ↦ (1 + nu) / (1 - nu)) _ nu :=
    ((hasDerivAt_id' _).const_add 1).fun_div ((hasDerivAt_id' _).const_sub 1) hne
  rw [hder.deriv]
  ring

end ElasticModuliAndTheThermalRise
